import Mathlib

/-!
# Available gain of a varactor upconverter and the inferred elastance coefficient

A varactor with constant series resistance Rs and pumped elastance S₀ + 2S₁cos(ωp·t), S₁ > 0, converts a signal at ω₁ to ω₂ = ω₁ + ωp. Lossless filters block small-signal currents at all other sidebands. The source has resistance Rg, the load is conjugate-matched, and the total reactance of the input loop is zero.

In the theorems, z = S₁²/(ω₁ω₂Rs²) and r = Rg/Rs. The available power gain divided by ω₂/ω₁, called the normalized gain, is then z·r/((1 + r)(1 + r + z)). The symbol g = G·ω₁/ω₂ is the normalized value of the maximum available gain G. From g and the source resistance Rg at this maximum, the elastance coefficient is inferred as S₁ = Rg·√(ω₁ω₂)·2√g/(1 + g). These expressions for the gain and for S₁ are taken as premises; log is the natural logarithm.
-/

open Real

namespace AvailableGainOfAVaractorUpconverter

/-- For z > 0, the derivative of the normalized gain with respect to the resistance ratio r = Rg/Rs vanishes at r = √(1 + z). -/
theorem normalized_gain_stationary_in_source_resistance (z : ℝ) (hz : 0 < z) :
    deriv (fun r ↦ z * r / ((1 + r) * (1 + r + z))) (√(1 + z)) = 0 := by
  have hder : HasDerivAt (fun r ↦ z * r / ((1 + r) * (1 + r + z))) _ (√(1 + z)) :=
    ((hasDerivAt_id' _).const_mul z).fun_div (((hasDerivAt_id' _).const_add 1).fun_mul (((hasDerivAt_id' _).const_add 1).add_const z)) (by positivity)
  rw [hder.deriv]
  grind

/-- For z > 0, the normalized gain at r = √(1 + z) equals z/(1 + √(1 + z))². -/
theorem normalized_gain_at_stationary_source_resistance (z : ℝ) (hz : 0 < z) :
    z * √(1 + z) / ((1 + √(1 + z)) * (1 + √(1 + z) + z)) = z / (1 + √(1 + z)) ^ 2 := by
  grind

/-- For g > 0, g times the derivative of log(2√g/(1 + g)) with respect to g equals (1 − g)/(2(1 + g)). This is the first-order relative change of the inferred S₁ per relative change of g, at fixed Rg and frequencies. -/
theorem elastance_coefficient_log_sensitivity_to_gain (g : ℝ) (hg : 0 < g) :
    g * deriv (fun g ↦ log (2 * √g / (1 + g))) g = (1 - g) / (2 * (1 + g)) := by
  have hder : HasDerivAt (fun g ↦ log (2 * √g / (1 + g))) _ g :=
    ((((hasDerivAt_id' _).sqrt (by positivity)).const_mul 2).fun_div ((hasDerivAt_id' _).const_add 1) (by positivity)).log (by positivity)
  rw [hder.deriv]
  field_simp
  rw [Real.sq_sqrt (by positivity)]
  ring

end AvailableGainOfAVaractorUpconverter
